import Mathlib

/-!
# Sensitivity of the depletion depth in a source extension beside a gated channel

An n-type source extension of a silicon nanosheet is depleted next to a gated, uncharged channel. The donors are uniform and fully ionised, and no gate field enters the faces of the extension. Along the long channel the potential approaches its far value exponentially, with the scale length lam. U is the total potential drop from the neutral source to the far channel. A = qN/ε_s, where q is the elementary charge, N the donor density and ε_s the permittivity of the sheet. The depletion depth, measured from the gate edge into the source, is ds = √(lam² + 2U/A) − lam. The relative sensitivity of the depth to a parameter p is the derivative of the depth with respect to p, times p/ds, with the other parameters held fixed.
-/

open Real

namespace SensitivityOfTheDepletionDepthIn

/-- The relative sensitivity of the depletion depth to the total potential drop U is (ds + 2 lam) / (2 (ds + lam)). -/
theorem depth_sensitivity_to_total_drop (lam A U ds : ℝ) (hlam : 0 < lam) (hA : 0 < A) (hU : 0 < U) (hne : ds ≠ 0)
    (hne1 : 2 * (ds + lam) ≠ 0) (eds : ds = √(lam ^ 2 + 2 * U / A) - lam) :
    deriv (fun U ↦ √(lam ^ 2 + 2 * U / A) - lam) U * U / ds = (ds + 2 * lam) / (2 * (ds + lam)) := by
  subst eds
  have hder : HasDerivAt (fun U ↦ √(lam ^ 2 + 2 * U / A) - lam) _ U :=
    (((((hasDerivAt_id' _).const_mul 2).div_const A).const_add (lam ^ 2)).sqrt (by positivity)).sub_const lam
  rw [hder.deriv]
  grind

/-- The relative sensitivity of the depletion depth to A, which is proportional to the doping, is −(ds + 2 lam) / (2 (ds + lam)). -/
theorem depth_sensitivity_to_doping (lam A U ds : ℝ) (hlam : 0 < lam) (hA : 0 < A) (hU : 0 < U) (hne : ds ≠ 0)
    (hne1 : 2 * (ds + lam) ≠ 0) (eds : ds = √(lam ^ 2 + 2 * U / A) - lam) :
    deriv (fun A ↦ √(lam ^ 2 + 2 * U / A) - lam) A * A / ds = (-(ds + 2 * lam)) / (2 * (ds + lam)) := by
  subst eds
  have hder : HasDerivAt (fun A ↦ √(lam ^ 2 + 2 * U / A) - lam) _ A :=
    ((((hasDerivAt_const _ (2 * U)).fun_div (hasDerivAt_id' _) (by positivity)).const_add (lam ^ 2)).sqrt (by positivity)).sub_const lam
  rw [hder.deriv]
  grind

/-- The relative sensitivity of the depletion depth to the scale length lam of the channel is −lam / (ds + lam). -/
theorem depth_sensitivity_to_scale_length (lam A U ds : ℝ) (hlam : 0 < lam) (hA : 0 < A) (hU : 0 < U) (hne : ds ≠ 0)
    (hne1 : ds + lam ≠ 0) (eds : ds = √(lam ^ 2 + 2 * U / A) - lam) :
    deriv (fun lam ↦ √(lam ^ 2 + 2 * U / A) - lam) lam * lam / ds = (-lam) / (ds + lam) := by
  subst eds
  have hder : HasDerivAt (fun lam ↦ √(lam ^ 2 + 2 * U / A) - lam) _ lam :=
    ((((hasDerivAt_id' _).fun_pow 2).add_const (2 * U / A)).sqrt (by positivity)).fun_sub (hasDerivAt_id' _)
  rw [hder.deriv]
  grind

end SensitivityOfTheDepletionDepthIn
